import Mathlib

/-!
# Body effect in a constant-current source follower: transfer slope and overdrive drift

A saturated n-channel source follower carries constant current I; its uniformly doped p-well is at potential −B. Assume a gradual channel of fixed length, drift current and constant mobility. Let g be the body coefficient, p the inversion surface potential at zero source-to-well voltage, s = √(p+B+V_out) and n = 1+g/(2s).

In the first theorem, w is the output (source) voltage V_out and b = p+B. If the overdrive is assumed constant, the gate voltage is w+g√(b+w) plus a constant.

In the second, w is instead p+B+V_out = s², so differentiating in w means differentiating in V_out. There u is the constant square-law overdrive √(2I/β), with β mobility times oxide capacitance per area times width-to-length ratio. With depletion charge varying along the channel, the actual overdrive is u√n to leading order in u; this expression is taken as given.
-/

open Real

namespace BodyEffectInAConstantCurrent

/-- For positive g, w and b, the derivative of w + g√(b+w) with respect to the output voltage w is 1 + g/(2√(b+w)). This is the slope n of gate voltage against output voltage when the overdrive is held constant. -/
theorem transfer_slope_at_constant_overdrive (g w b : ℝ) (hg : 0 < g) (hw : 0 < w) (hb : 0 < b) :
    deriv (fun w ↦ w + g * √(b + w)) w = 1 + g / (2 * √(b + w)) := by
  have hder : HasDerivAt (fun w ↦ w + g * √(b + w)) _ w :=
    (hasDerivAt_id' _).fun_add ((((hasDerivAt_id' _).const_add b).sqrt (by positivity)).const_mul g)
  rw [hder.deriv]
  ring

/-- For positive g, w and u, the leading-order overdrive u√n, with n = 1 + g/(2√w), has derivative −g·u/(8s³√n) with respect to w, where s = √w. -/
theorem slope_of_leading_order_overdrive (g w u : ℝ) (hg : 0 < g) (hw : 0 < w) (hu : 0 < u) :
    deriv (fun w ↦ u * √(1 + g / (2 * √w))) w = (-g) * u / (8 * (√w) ^ 3 * √(1 + g / (2 * √w))) := by
  have hder : HasDerivAt (fun w ↦ u * √(1 + g / (2 * √w))) _ w :=
    ((((hasDerivAt_const _ g).fun_div (((hasDerivAt_id' _).sqrt (by positivity)).const_mul 2) (by positivity)).const_add 1).sqrt (by positivity)).const_mul u
  rw [hder.deriv]
  ring

end BodyEffectInAConstantCurrent
